import Mathlib

/-!
# Sensitivity of the energy offset Δ = D/N for three valence electrons in aluminium

Three valence electrons of aluminium (3s²3p) move outside a frozen closed-shell core, with valence Hamiltonian H and lowest valence eigenvalue E. Φ is a normalized determinant of core-orthogonal valence orbitals, and Δ = ⟨Φ|H|Φ⟩ − E is its energy offset. Mixing core orbitals into those of Φ gives a normalized determinant Y. The projector Q removes the core components, so QY is proportional to Φ.

In the theorems, Ns is the projected squared norm N = ⟨Y|Q|Y⟩, and Ds is the matrix element D = ⟨Y|Q(H − E)Q|Y⟩. Both are assumed positive. The relation D = NΔ is taken as a premise, so Ds / Ns is Δ; log is the natural logarithm. The two partial derivatives of log(Ds / Ns) are the coefficients in the first-order error relation δΔ/Δ = δD/D − δN/N.
-/

open Real

namespace SensitivityOfTheEnergyOffsetD

/-- For positive D and N, the derivative of ln Δ = ln(D/N) with respect to the matrix element D, at fixed N, is 1/D. -/
theorem deriv_log_energy_offset_wrt_matrix_element (Ds Ns : ℝ) (hDs : 0 < Ds) (hNs : 0 < Ns) :
    deriv (fun Ds ↦ log (Ds / Ns)) Ds = 1 / Ds := by
  have hder : HasDerivAt (fun Ds ↦ log (Ds / Ns)) _ Ds :=
    ((hasDerivAt_id' _).div_const Ns).log (by positivity)
  rw [hder.deriv]
  field_simp

/-- For positive D and N, the derivative of ln Δ = ln(D/N) with respect to the projected squared norm N, at fixed D, is −1/N. -/
theorem deriv_log_energy_offset_wrt_projected_squared_norm (Ds Ns : ℝ) (hDs : 0 < Ds) (hNs : 0 < Ns) :
    deriv (fun Ns ↦ log (Ds / Ns)) Ns = (-1) / Ns := by
  have hder : HasDerivAt (fun Ns ↦ log (Ds / Ns)) _ Ns :=
    ((hasDerivAt_const _ Ds).fun_div (hasDerivAt_id' _) (by positivity)).log (by positivity)
  rw [hder.deriv]
  field_simp
  ring

end SensitivityOfTheEnergyOffsetD
